import Mathlib

/-!
# Langmuir adsorption of hydrogen chloride on a tube wall

Air containing hydrogen chloride flows through a tube, and part of the hydrogen chloride is adsorbed on the wall. Gas and wall are taken to be in local equilibrium, with a Langmuir coverage: at the gas concentration x, the number of adsorbed molecules per wall area is Q·B·x/(1 + B·x). Here x and y are concentrations, each a number of HCl molecules per gas volume. Q is the number of adsorption sites per wall area, and B is the Langmuir constant, the reciprocal of the concentration at which half of the sites are filled. Where both x and y appear, they are the concentrations on the two sides of a sharp front in the tube.
-/

open Real

namespace LangmuirAdsorptionOfHydrogenChlorideOn

/-- For two different gas concentrations x and y, the difference in Langmuir coverage divided by the difference in concentration is Q·B/((1 + B·x)(1 + B·y)). -/
theorem langmuir_coverage_difference_quotient (x y B Q : ℝ) (hx : 0 < x) (hy : 0 < y) (hB : 0 < B) (hQ : 0 < Q) (hne : y - x ≠ 0) :
    (Q * B * y / (1 + B * y) - Q * B * x / (1 + B * x)) / (y - x) = Q * B / ((1 + B * x) * (1 + B * y)) := by
  field_simp
  ring

/-- The derivative of the Langmuir coverage with respect to the gas concentration, taken at the concentration x, is Q·B/(1 + B·x)². -/
theorem deriv_langmuir_coverage (x B Q : ℝ) (hx : 0 < x) (hB : 0 < B) (hQ : 0 < Q) :
    deriv (fun x ↦ Q * B * x / (1 + B * x)) x = Q * B / (1 + B * x) ^ 2 := by
  have hder : HasDerivAt (fun x ↦ Q * B * x / (1 + B * x)) _ x :=
    ((hasDerivAt_id' _).const_mul (Q * B)).fun_div (((hasDerivAt_id' _).const_mul B).const_add 1) (by positivity)
  rw [hder.deriv]
  ring

end LangmuirAdsorptionOfHydrogenChlorideOn
